import Mathlib

/-!
# Oxygen pressure limits of a double oxide AB₂O₄

Metal A, in contact with B₂O₃, takes up oxygen from an ideal gas at fixed temperature T. It can form AO, a higher oxide AO₁₊₂ₖ or the double oxide AB₂O₄, all pure and stoichiometric. Φ is the Gibbs energy of solids and gas together, counted from metal A and B₂O₃, and p is the O₂ pressure in bar.

In the first theorem, na is the total number of moles of A, s the moles of AB₂O₄, and u1 and u2 are Φ per mole of A outside and inside the double oxide. In the others, u1, u2 and ud are the standard Gibbs energies, divided by RT, of A + ½ O₂ → AO, AO + k O₂ → AO₁₊₂ₖ and AO + B₂O₃ → AB₂O₄, with k > 0.
-/

open Real

namespace OxygenPressureLimitsOfADouble

/-- The derivative of Φ with respect to the amount s of double oxide is u2 − u1, the difference in Φ per mole of A between the double oxide and the form of A outside it. -/
theorem deriv_phi_by_double_oxide_amount (u1 u2 na s : ℝ) (hna : 0 < na) (hs : 0 < s) :
    deriv (fun s ↦ (na - s) * u1 + s * u2) s = u2 - u1 := by
  have hder : HasDerivAt (fun s ↦ (na - s) * u1 + s * u2) _ s :=
    (((hasDerivAt_id' _).const_sub na).mul_const u1).fun_add ((hasDerivAt_id' _).mul_const u2)
  rw [hder.deriv]
  ring

/-- At ln p = 2·u1 + 2·ud, the double oxide has Φ = 0, the same value as metal A with B₂O₃. -/
theorem double_oxide_phi_eq_zero_at_lower_limit (u1 ud : ℝ) :
    u1 + ud - (2 * u1 + 2 * ud) / 2 = 0 := by
  ring

/-- At ln p = u2/k − ud/k, the double oxide and the higher oxide with B₂O₃ have the same Φ per mole of A. -/
theorem double_oxide_phi_eq_higher_oxide_phi_at_upper_limit (u1 u2 ud k : ℝ) (hk : 0 < k) :
    u1 + ud - (u2 / k - ud / k) / 2 - (u1 + u2 - (1 / 2 + k) * (u2 / k - ud / k)) = 0 := by
  field_simp
  ring

/-- The distance in ln p between the lower and upper limits of the double oxide equals the distance u2/k − 2·u1 between those of AO, minus (2 + 1/k)·ud. -/
theorem double_oxide_range_width_eq_simple_oxide_width_sub_shift (u1 u2 ud k : ℝ) (hk : 0 < k) :
    (u2 - ud) / k - 2 * (u1 + ud) = u2 / k - 2 * u1 - (2 + 1 / k) * ud := by
  ring

end OxygenPressureLimitsOfADouble
